import Mathlib

/-!
# Transcorrelated matrix elements for H⁻ in a two-function basis

H⁻ is described in atomic units by the transcorrelated Hamiltonian H_TC = exp(−u)H exp(u), where H is the nonrelativistic Hamiltonian, u = −exp(−γr)/(2γ), and r is the interelectronic distance. Let s be the sum of the electron–nucleus distances and f_a = (a³/π)exp(−as). The basis is φ₁ = f_ζ, φ₂ = √(2/3)(3−ζs)φ₁, and Kᵢⱼ = ⟨φᵢ|H_TC|φⱼ⟩.

Taken as given are

⟨f_a|H_TC|f_b⟩ = (4ab/κ²)³[ab − 11κ/16 − (w³+3w⁴+4w⁵)/32 − (a−b)(t⁴+4t⁵)/16],

with κ = a+b, t = κ/(κ+γ), w = κ/(κ+2γ), and the resulting asymmetry K₁₂−K₂₁ = √(2/3)ζ(t⁴+4t⁵)/8, with t evaluated at a = b = ζ.

In the theorems, g is the correlation factor's decay constant γ, z is the orbital exponent ζ, G11 is K₁₁, and c23 is √(2/3). The symbols wz = ζ/(ζ+γ) and tz = 2ζ/(2ζ+γ) are w and t at a = b = ζ.
-/

open Real

namespace TranscorrelatedMatrixElementsForHIn

/-- For γ > 0 and ζ > 0, the expression for ⟨f_a|H_TC|f_b⟩ at a = b = ζ reduces to K₁₁ = ζ² − 11ζ/8 − (w³ + 3w⁴ + 4w⁵)/32, where w = ζ/(ζ + γ). -/
theorem diagonal_element_at_equal_exponents (g z G11 wz : ℝ) (hg : 0 < g) (hz : 0 < z)
    (eG11 : G11 = (4 * z * z / (z + z) ^ 2) ^ 3 * (z * z - 11 * (z + z) / 16 - (((z + z) / (z + z + 2 * g)) ^ 3 + 3 * ((z + z) / (z + z + 2 * g)) ^ 4 + 4 * ((z + z) / (z + z + 2 * g)) ^ 5) / 32 - (z - z) * ((((z + z) / (z + z + g)) ^ 4 + 4 * ((z + z) / (z + z + g)) ^ 5) / 16)))
    (ewz : wz = z / (z + g)) :
    G11 = z ^ 2 - 11 * z / 8 - (wz ^ 3 + 3 * wz ^ 4 + 4 * wz ^ 5) / 32 := by
  subst ewz eG11
  field_simp
  ring

/-- For γ > 0 and ζ > 0, the derivative of the asymmetry √(2/3) ζ (t⁴ + 4t⁵)/8 with respect to γ at fixed ζ is −√(2/3) t⁵(1 + 5t)/4, where t = 2ζ/(2ζ + γ). -/
theorem asymmetry_derivative_wrt_gamma (g z c23 tz : ℝ) (hg : 0 < g) (hz : 0 < z) (ec23 : c23 = √(2 / 3))
    (etz : tz = 2 * z / (2 * z + g)) :
    deriv (fun g ↦ √(2 / 3) * z * ((2 * z / (2 * z + g)) ^ 4 + 4 * (2 * z / (2 * z + g)) ^ 5) / 8) g = (-c23) * tz ^ 5 * (1 + 5 * tz) / 4 := by
  subst etz ec23
  have hder : HasDerivAt (fun g ↦ √(2 / 3) * z * ((2 * z / (2 * z + g)) ^ 4 + 4 * (2 * z / (2 * z + g)) ^ 5) / 8) _ g :=
    (((((hasDerivAt_const _ (2 * z)).fun_div ((hasDerivAt_id' _).const_add (2 * z)) (by positivity)).fun_pow 4).fun_add ((((hasDerivAt_const _ (2 * z)).fun_div ((hasDerivAt_id' _).const_add (2 * z)) (by positivity)).fun_pow 5).const_mul 4)).const_mul (√(2 / 3) * z)).div_const 8
  rw [hder.deriv]
  grind

end TranscorrelatedMatrixElementsForHIn
